import Mathlib

/-!
# Second-order pairing of point defects in an oxide film

Two kinds of point defect, A and B, are uniformly distributed in an oxide film at equal initial density N₀. From time zero they pair, A + B → C, at the rate k·n_A·n_B, where n_A and n_B are the densities of free A and B, and k is the rate constant. The temperature is constant, no defect enters or leaves the film, and no other reaction is considered. In the theorems, tt is the time since pairing began and kk is the product k·N₀, an inverse time; both are positive. The expression kk·tt/(1 + kk·tt) is the paired fraction p, the share of the initial A (or B) defects that have paired by time tt.
-/

open Real

namespace SecondOrderPairingOfPointDefects

/-- The paired fraction p = kk·tt/(1 + kk·tt) satisfies the second-order rate equation dp/dtt = kk·(1 − p)². -/
theorem paired_fraction_satisfies_rate_law (kk tt : ℝ) (hkk : 0 < kk) (htt : 0 < tt) :
    deriv (fun tt ↦ kk * tt / (1 + kk * tt)) tt = kk * (1 - kk * tt / (1 + kk * tt)) ^ 2 := by
  have hder : HasDerivAt (fun tt ↦ kk * tt / (1 + kk * tt)) _ tt :=
    ((hasDerivAt_id' _).const_mul kk).fun_div (((hasDerivAt_id' _).const_mul kk).const_add 1) (by positivity)
  rw [hder.deriv]
  field_simp
  ring

/-- At fixed time, the derivative of the paired fraction p with respect to ln kk, written as kk·∂p/∂kk, equals p·(1 − p). -/
theorem paired_fraction_log_sensitivity_to_rate (kk tt : ℝ) (hkk : 0 < kk) (htt : 0 < tt) :
    kk * deriv (fun kk ↦ kk * tt / (1 + kk * tt)) kk = kk * tt / (1 + kk * tt) * (1 - kk * tt / (1 + kk * tt)) := by
  have hder : HasDerivAt (fun kk ↦ kk * tt / (1 + kk * tt)) _ kk :=
    ((hasDerivAt_id' _).mul_const tt).fun_div (((hasDerivAt_id' _).mul_const tt).const_add 1) (by positivity)
  rw [hder.deriv]
  field_simp

end SecondOrderPairingOfPointDefects
